import Mathlib

/-!
# Carbon monoxide diffusing against an argon flow

Argon flows through a straight channel from a melt at z = 0 to hot graphite at z = L, where CO is supplied. Transport is steady and one-dimensional, with uniform temperature and pressure, Fick diffusion, and no reaction or uptake along the channel. The melt end either absorbs no CO or absorbs it at the rate K·c·x0 per unit area, where c is the total molar concentration of the gas.

L is the channel length, z the distance from the melt end, u the molar-average gas velocity (positive towards the graphite), D the diffusion coefficient of CO in argon, and K the transfer velocity for uptake. xL and x0 are the CO mole fractions at the graphite end and at the absorbing melt end. The CO mole fraction at z is prof without absorption and pk with it.
-/

open Real

namespace CarbonMonoxideDiffusingAgainstAnArgon

/-- For the exponential mole fraction profile without absorption, convection of CO towards the graphite and diffusion towards the melt cancel at z. -/
theorem zero_net_flux_of_exponential_profile (z L u D xL prof : ℝ) (hz : 0 < z) (hL : 0 < L) (hu : 0 < u) (hD : 0 < D) (hxL : 0 < xL)
    (eprof : prof = xL * exp ((-u) * (L - z) / D)) :
    u * prof - D * deriv (fun z ↦ xL * exp ((-u) * (L - z) / D)) z = 0 := by
  subst eprof
  have hder : HasDerivAt (fun z ↦ xL * exp ((-u) * (L - z) / D)) _ z :=
    ((((hasDerivAt_id' _).const_sub L).const_mul (-u)).div_const D).exp.const_mul xL
  rw [hder.deriv]
  field_simp
  ring

/-- For the mole fraction profile with an absorbing melt end, the net CO flux at z, divided by the total molar concentration, is −K·x0. This is the uptake at the melt end, directed towards the melt. -/
theorem net_flux_of_absorbing_profile_eq_uptake (z L u D xL K x0 pk : ℝ) (hz : 0 < z) (hL : 0 < L) (hu : 0 < u) (hD : 0 < D)
    (hxL : 0 < xL) (hK : 0 < K) (hne : exp (u * L / D) + K / u * (exp (u * L / D) - 1) ≠ 0)
    (ex0 : x0 = xL / (exp (u * L / D) + K / u * (exp (u * L / D) - 1)))
    (epk : pk = x0 * ((1 + K / u) * exp (u * z / D) - K / u)) :
    u * pk - D * deriv (fun z ↦ xL / (exp (u * L / D) + K / u * (exp (u * L / D) - 1)) * ((1 + K / u) * exp (u * z / D) - K / u)) z = (-K) * x0 := by
  subst epk ex0
  have hder : HasDerivAt (fun z ↦ xL / (exp (u * L / D) + K / u * (exp (u * L / D) - 1)) * ((1 + K / u) * exp (u * z / D) - K / u)) _ z :=
    (((((hasDerivAt_id' _).const_mul u).div_const D).exp.const_mul (1 + K / u)).sub_const (K / u)).const_mul (xL / (exp (u * L / D) + K / u * (exp (u * L / D) - 1)))
  rw [hder.deriv]
  field_simp
  ring

/-- The mole fraction profile with an absorbing melt end takes the value xL at the graphite end. -/
theorem absorbing_profile_at_graphite_end (L u D xL K : ℝ) (hL : 0 < L) (hu : 0 < u) (hD : 0 < D) (hxL : 0 < xL) (hK : 0 < K)
    (hne : exp (u * L / D) + K / u * (exp (u * L / D) - 1) ≠ 0) :
    xL / (exp (u * L / D) + K / u * (exp (u * L / D) - 1)) * ((1 + K / u) * exp (u * L / D) - K / u) = xL := by
  grind

end CarbonMonoxideDiffusingAgainstAnArgon
